import Mathlib

/-!
# Two-step polysilicon gate etch: residual film and total etch time

A polysilicon film is etched in two steps: a fast main etch at nominal rate Ra, then a selective landing at nominal rate Rb. The nominal film thickness is hs. Across the wafer the thickness ranges between hs(1 ± us), and the rates, constant in time, between Ra(1 ± ws) and Rb(1 ± ws). The relative half-widths us and ws are below 1. The wafer contains both extreme sites: one thinnest and fastest in both steps, the other thickest and slowest.

The thin, fast site clears first, at time hs(1 − us)/(Ra(1 + ws)). The switch to the landing comes a delay ts after this instant, while film still remains at the thick, slow site. The landing removes this residual at rate Rb(1 − ws) and ends when that site clears.
-/

open Real

namespace TwoStepPolysiliconGateEtchResidual

/-- The residual film at the thick, slow site when the thin, fast site clears, which in units of hs is 1 + us − (1 − us)(1 − ws)/(1 + ws), equals 2(us + ws)/(1 + ws). -/
theorem relative_residual_at_first_clearing (us ws : ℝ) (hus : 0 < us) (hws : 0 < ws) :
    1 + us - (1 - us) * (1 - ws) / (1 + ws) = 2 * (us + ws) / (1 + ws) := by
  field_simp
  ring

/-- The total etch time is written as the main-etch time plus the time the landing needs to remove the residual at the thick, slow site. At a positive switch delay ts, the derivative of this expression with respect to ts is −(Ra/Rb − 1). -/
theorem deriv_total_etch_time_wrt_switch_delay (us ws hs Ra Rb ts : ℝ) (hus : 0 < us) (hws : 0 < ws) (hhs : 0 < hs) (hRa : 0 < Ra)
    (hRb : 0 < Rb) (hts : 0 < ts) (hne : Rb * (1 - ws) ≠ 0) :
    deriv (fun ts ↦ hs * (1 - us) / (Ra * (1 + ws)) + ts + (hs * (1 + us) - Ra * (1 - ws) * (hs * (1 - us) / (Ra * (1 + ws)) + ts)) / (Rb * (1 - ws))) ts = -(Ra / Rb - 1) := by
  have hder : HasDerivAt (fun ts ↦ hs * (1 - us) / (Ra * (1 + ws)) + ts + (hs * (1 + us) - Ra * (1 - ws) * (hs * (1 - us) / (Ra * (1 + ws)) + ts)) / (Rb * (1 - ws))) _ ts :=
    ((hasDerivAt_id' _).const_add (hs * (1 - us) / (Ra * (1 + ws)))).fun_add (((((hasDerivAt_id' _).const_add (hs * (1 - us) / (Ra * (1 + ws)))).const_mul (Ra * (1 - ws))).const_sub (hs * (1 + us))).div_const (Rb * (1 - ws)))
  rw [hder.deriv]
  grind

end TwoStepPolysiliconGateEtchResidual
